import Mathlib

/-!
# Mixed potential and reaction order of copper plating on silicon

A silicon wafer in dilute HF oxidizes while copper ions plate onto it. Both reactions see one potential E, no external current flows, and the state is steady. The copper concentration at the surface equals that in the bath.

Per wafer area and as positive magnitudes, the current densities are i0·exp(a·E) for silicon oxidation and kc·Cc·exp(−b·E) for copper reduction, where Cc is the copper ion concentration. The constants a, b, i0 and kc do not depend on it. When only these two reactions run, their balance gives the mixed potential log(kc·Cc/i0)/(a + b).

In the last theorem, hydrogen evolution also consumes electrons, with current density w·exp(−g·E) and constant w and g. There y is the mixed potential, CH the copper ion concentration that balances the currents at y, and fH the copper current divided by the silicon current.
-/

open Real

namespace MixedPotentialAndReactionOrderOf

/-- With copper reduction as the only cathodic reaction, the derivative of the mixed potential with respect to the logarithm of the copper concentration is 1/(a + b). -/
theorem mixed_potential_slope_in_log_concentration (a b i0 kc Cc : ℝ) (ha : 0 < a) (hb : 0 < b) (hi0 : 0 < i0) (hkc : 0 < kc) (hCc : 0 < Cc) :
    Cc * deriv (fun Cc ↦ log (kc * Cc / i0) / (a + b)) Cc = 1 / (a + b) := by
  have hder : HasDerivAt (fun Cc ↦ log (kc * Cc / i0) / (a + b)) _ Cc :=
    ((((hasDerivAt_id' _).const_mul kc).div_const i0).log (by positivity)).div_const (a + b)
  rw [hder.deriv]
  field_simp

/-- The copper current density, taken at the mixed potential that moves with the concentration, has the reaction order a/(a + b) in copper. -/
theorem copper_deposition_order_at_mixed_potential (a b i0 kc Cc : ℝ) (ha : 0 < a) (hb : 0 < b) (hi0 : 0 < i0) (hkc : 0 < kc) (hCc : 0 < Cc) :
    Cc * deriv (fun Cc ↦ log (kc * Cc * exp ((-b) * (log (kc * Cc / i0) / (a + b))))) Cc = a / (a + b) := by
  have hder : HasDerivAt (fun Cc ↦ log (kc * Cc * exp ((-b) * (log (kc * Cc / i0) / (a + b))))) _ Cc :=
    (((hasDerivAt_id' _).const_mul kc).fun_mul ((((((hasDerivAt_id' _).const_mul kc).div_const i0).log (by positivity)).div_const (a + b)).const_mul (-b)).exp).log (by positivity)
  rw [hder.deriv]
  field_simp
  ring

/-- With hydrogen evolution as a second cathodic reaction, the derivative of the logarithm of the copper concentration with respect to the mixed potential is (a + b·fH + g·(1 − fH))/fH. -/
theorem log_concentration_slope_in_potential_with_hydrogen (a b i0 kc g w y CH fH : ℝ) (ha : 0 < a) (hb : 0 < b) (hi0 : 0 < i0) (hkc : 0 < kc)
    (hg : 0 < g) (hw : 0 < w) (hy : 0 < y) (hne : CH ≠ 0) (hne1 : fH ≠ 0)
    (eCH : CH = (i0 * exp (a * y) - w * exp ((-g) * y)) * exp (b * y) / kc)
    (efH : fH = 1 - w * exp ((-g) * y) / (i0 * exp (a * y))) :
    deriv (fun y ↦ (i0 * exp (a * y) - w * exp ((-g) * y)) * exp (b * y) / kc) y / CH = (a + b * fH + g * (1 - fH)) / fH := by
  subst efH eCH
  have hder : HasDerivAt (fun y ↦ (i0 * exp (a * y) - w * exp ((-g) * y)) * exp (b * y) / kc) _ y :=
    (((((hasDerivAt_id' _).const_mul a).exp.const_mul i0).fun_sub (((hasDerivAt_id' _).const_mul (-g)).exp.const_mul w)).fun_mul ((hasDerivAt_id' _).const_mul b).exp).div_const kc
  rw [hder.deriv]
  field_simp
  ring

end MixedPotentialAndReactionOrderOf
